import Mathlib

/-!
# Head-on collision with a free surface atom and the trapping threshold in an adsorption well

An atom of mass m falls with energy E into a flat-bottomed adsorption well of depth Q and strikes head-on a free surface atom of mass M at rest. Motion is classical and along the surface normal, with outward positive; the collision is hard, elastic and instantaneous. In the theorems, mu is the mass ratio m/M, and u is the incident speed on the well floor, with m·u²/2 = E + Q, so the incident velocity is −u. After the hit, vi is the velocity of the incident atom and vt that of the struck atom. For mu < 1, the incident atom rebounds with kinetic energy (E + Q)(1 − mu)²/(1 + mu)². It is trapped at the first bounce if this is less than Q, that is, if E/Q < (1 + mu)²/(1 − mu)² − 1.
-/

open Real

namespace HeadOnCollisionWithAFree

/-- For positive mu and u, the velocities vi = u(1 − mu)/(1 + mu) and vt = −2·mu·u/(1 + mu) conserve momentum: the total momentum divided by M equals its value before the hit, −mu·u. -/
theorem post_collision_velocities_conserve_momentum (mu u vi vt : ℝ) (hmu : 0 < mu) (hu : 0 < u) (evi : vi = u * (1 - mu) / (1 + mu))
    (evt : vt = (-2) * mu * u / (1 + mu)) :
    mu * vi + vt = (-mu) * u := by
  subst evt evi
  field_simp
  ring

/-- For positive mu and u, the velocities vi = u(1 − mu)/(1 + mu) and vt = −2·mu·u/(1 + mu) conserve kinetic energy: the total kinetic energy divided by M/2 equals its value before the hit, mu·u². -/
theorem post_collision_velocities_conserve_kinetic_energy (mu u vi vt : ℝ) (hmu : 0 < mu) (hu : 0 < u) (evi : vi = u * (1 - mu) / (1 + mu))
    (evt : vt = (-2) * mu * u / (1 + mu)) :
    mu * vi ^ 2 + vt ^ 2 = mu * u ^ 2 := by
  subst evt evi
  field_simp
  ring

/-- For a positive mass ratio mu other than 1, the expression (1 + mu)²/(1 − mu)² − 1 equals 4·mu/(1 − mu)². For mu < 1, this expression is the trapping threshold for a free target in units of the well depth Q. -/
theorem free_target_threshold_expression_simplifies (mu : ℝ) (hmu : 0 < mu) (hne : (1 - mu) ^ 2 ≠ 0) :
    (1 + mu) ^ 2 / (1 - mu) ^ 2 - 1 = 4 * mu / (1 - mu) ^ 2 := by
  grind

end HeadOnCollisionWithAFree
